import Mathlib

/-!
# Full depletion of a silicon film: depletion potential and doping dependence

A uniformly doped p-type silicon film lies between a gate oxide and a buried oxide, in equilibrium with Boltzmann statistics. All acceptors are ionised, and mobile carriers are neglected in the depleted region. Here x is the depth from the front interface, w the depletion width, es the absolute permittivity of silicon, and rho = qN, with q the elementary charge and N the acceptor density; the depletion charge density is −rho. With potential and field zero at the depletion edge, Poisson's equation gives the potential rho·(w − x)²/(2·es).

At threshold the front electron density equals N, and the film is fully depleted if its thickness does not exceed the threshold depletion width. At fixed temperature, the square of this width is proportional to (log u)/u, where u = N/nᵢ, nᵢ is the intrinsic carrier density, and log is the natural logarithm.
-/

open Real

namespace FullDepletionOfASiliconFilm

/-- The depletion potential rho·(w − x)²/(2·es) has zero derivative with respect to x at the depletion edge x = w, so the electric field vanishes there. -/
theorem depletion_potential_slope_zero_at_edge (w rho es : ℝ) (hw : 0 < w) (hrho : 0 < rho) (hes : 0 < es) :
    deriv (fun x ↦ rho * (w - x) ^ 2 / (2 * es)) w = 0 := by
  have hder : HasDerivAt (fun x ↦ rho * (w - x) ^ 2 / (2 * es)) _ w :=
    ((((hasDerivAt_id' _).const_sub w).fun_pow 2).const_mul rho).div_const (2 * es)
  rw [hder.deriv]
  ring

/-- For a positive doping ratio u, the derivative of (log u)/u with respect to u is (1 − log u)/u². -/
theorem deriv_log_doping_ratio_div_doping_ratio (u : ℝ) (hu : 0 < u) :
    deriv (fun u ↦ log u / u) u = (1 - log u) / u ^ 2 := by
  have hder : HasDerivAt (fun u ↦ log u / u) _ u :=
    ((hasDerivAt_id' _).log (by positivity)).fun_div (hasDerivAt_id' _) (by positivity)
  rw [hder.deriv]
  field_simp

end FullDepletionOfASiliconFilm
